import Mathlib

/-!
# Philibert's absorption factor for X-ray emission from a thick target

A beam generates X-rays in a flat, thick, homogeneous target; only directly generated photons count. The assumed generation profile in mass depth z is proportional to exp(−s·z) − exp(−s·(1 + 1/hh)·z), with decay constant s > 0 and dimensionless shape parameter hh > 0. A photon escapes with probability exp(−X·z), where X = (μ/ρ)/sin ψ, μ/ρ is the mass absorption coefficient and ψ the take-off angle above the surface.

Averaging over the profile gives the emitted fraction, Philibert's factor
f(X) = (1 + hh)/((1 + X/s)·(1 + hh·(1 + X/s))),
which is taken as given here. The mean generation mass depth is z̄ = −df/dX at X = 0. The theorems use u = X/s and kk = hh/(1 + hh); fX is the emitted fraction written in terms of X, and fu is the same fraction written in terms of u and kk.
-/

open Real

namespace PhilibertSAbsorptionFactorForX

/-- At X = u·s with u > 0, Philibert's factor equals 1/((1 + u)(1 + kk·u)). -/
theorem philibert_factor_reduced_form (s hh u kk fu : ℝ) (hs : 0 < s) (hhh : 0 < hh) (hu : 0 < u) (ekk : kk = hh / (1 + hh))
    (efu : fu = 1 / ((1 + u) * (1 + kk * u))) :
    (1 + hh) / ((1 + u * s / s) * (1 + hh * (1 + u * s / s))) = fu := by
  subst efu ekk
  field_simp
  ring

/-- Minus the derivative of Philibert's factor with respect to X at X = 0, which is the mean generation mass depth z̄, equals (1 + kk)/s. -/
theorem mean_depth_from_slope_of_philibert_factor (s hh kk : ℝ) (hs : 0 < s) (hhh : 0 < hh)
    (hne : (1 + 0 / s) * (1 + hh * (1 + 0 / s)) ≠ 0) (ekk : kk = hh / (1 + hh)) :
    -deriv (fun X ↦ (1 + hh) / ((1 + X / s) * (1 + hh * (1 + X / s)))) 0 = (1 + kk) / s := by
  subst ekk
  have hder : HasDerivAt (fun X ↦ (1 + hh) / ((1 + X / s) * (1 + hh * (1 + X / s)))) _ 0 :=
    (hasDerivAt_const _ (1 + hh)).fun_div ((((hasDerivAt_id' _).div_const s).const_add 1).fun_mul (((((hasDerivAt_id' _).div_const s).const_add 1).const_mul hh).const_add 1)) (by positivity)
  rw [hder.deriv]
  field_simp
  ring

/-- For X > 0, the reciprocal of the emitted fraction is 1 + X·z̄ + kk·(X/s)², with z̄ = (1 + kk)/s. -/
theorem reciprocal_emitted_fraction_quadratic (s hh X fX kk : ℝ) (hs : 0 < s) (hhh : 0 < hh) (hX : 0 < X)
    (efX : fX = (1 + hh) / ((1 + X / s) * (1 + hh * (1 + X / s)))) (ekk : kk = hh / (1 + hh)) :
    1 / fX = 1 + X * (1 + kk) / s + kk * (X / s) ^ 2 := by
  subst ekk efX
  field_simp
  ring

/-- For u > 0, the estimate 1/(1 + X·z̄), where X·z̄ = (1 + kk)·u, exceeds the emitted fraction fu by the relative amount kk·u²/(1 + (1 + kk)·u). -/
theorem relative_excess_of_mean_depth_estimate (hh u kk fu : ℝ) (hhh : 0 < hh) (hu : 0 < u) (ekk : kk = hh / (1 + hh))
    (efu : fu = 1 / ((1 + u) * (1 + kk * u))) :
    1 / (1 + (1 + kk) * u) / fu - 1 = kk * u ^ 2 / (1 + (1 + kk) * u) := by
  subst efu ekk
  field_simp
  ring

end PhilibertSAbsorptionFactorForX
